import Mathlib

/-!
# Radiative recombination: the Kramers capture cross section and the decay of the electron density

A non-relativistic electron of kinetic energy En is captured by a bare nucleus of charge number Z into shell n, emitting a photon of energy hnu = En + Z²·Rs/n². Here al is the fine-structure constant, mc the electron rest energy (mass times c²), Rs = al²·mc/2 the Rydberg energy, and etasq = Z²·Rs/En the squared Coulomb parameter η². Two premises are used, with cross sections in units of the squared Bohr radius. By the Milne relation with statistical weight ratio 2n², the capture cross section is 2n²·hnu²/(2·mc·En) times the photoionisation cross section. Kramers' law with Gaunt factor one gives the latter as 64π/(3√3)·al·(n/Z²)·(Z²·Rs/(n²·hnu))³.

In a uniform plasma with equal electron and proton densities N and radiative capture as the sole loss, dN/dt = −Ks·N². Here t is time, Ks the constant total rate coefficient, and ns the initial density.
-/

open Real

namespace RadiativeRecombinationTheKramersCaptureCross

/-- The Milne factor times Kramers' photoionisation cross section equals 32π/(3√3)·al³·η⁴/(n(n² + η²)), with η² = etasq. This is the cross section for capture into shell n in units of the squared Bohr radius. -/
theorem capture_cross_section_from_milne_and_kramers (n Z En al mc Rs etasq hnu : ℝ) (hn : 0 < n) (hZ : 0 < Z) (hEn : 0 < En) (hal : 0 < al)
    (hmc : 0 < mc) (eRs : Rs = al ^ 2 * mc / 2) (eetasq : etasq = Z ^ 2 * Rs / En)
    (ehnu : hnu = En + Z ^ 2 * Rs / n ^ 2) :
    2 * n ^ 2 * hnu ^ 2 / (2 * mc * En) * 64 * π / (3 * √3) * al * n / Z ^ 2 * (Z ^ 2 * Rs / (n ^ 2 * hnu)) ^ 3 = 32 * π / (3 * √3) * al ^ 3 * etasq ^ 2 / (n * (n ^ 2 + etasq)) := by
  subst ehnu eetasq eRs
  field_simp
  ring

/-- For positive Ks and ns, the density N(t) = ns/(1 + Ks·ns·t) satisfies the recombination rate equation dN/dt = −Ks·N² at every time t > 0. -/
theorem density_solves_recombination_rate_equation (t Ks ns : ℝ) (ht : 0 < t) (hKs : 0 < Ks) (hns : 0 < ns) :
    deriv (fun t ↦ ns / (1 + Ks * ns * t)) t = (-Ks) * (ns / (1 + Ks * ns * t)) ^ 2 := by
  have hder : HasDerivAt (fun t ↦ ns / (1 + Ks * ns * t)) _ t :=
    (hasDerivAt_const _ ns).fun_div (((hasDerivAt_id' _).const_mul (Ks * ns)).const_add 1) (by positivity)
  rw [hder.deriv]
  field_simp
  ring

end RadiativeRecombinationTheKramersCaptureCross
